import Mathlib

/-!
# Multiphoton resonance and chirped ladder climbing in a Morse oscillator

A Morse oscillator with levels Eᵥ/ħ = wq(v+½) − xx(v+½)² (wq harmonic angular frequency, xx anharmonicity constant) is driven by a laser of constant amplitude and angular frequency ω. Harmonic dipole matrix elements and the rotating-wave approximation are assumed, and level v has detuning v[wq − (v+1)xx − ω]. Wq is the Rabi frequency of the step 0 → 1; nq and kq are level numbers, treated as real. In a down-chirp, ω = wq − 2·xx − aa·tt, where aa is the chirp rate and tt the time since the 0 → 1 resonance. Classically, Jq is the excitation in quanta, Jdot its time derivative, and th the phase relative to the drive; the phase velocity is taken as −aa·tt + 2·xx·Jq, dropping a term small at large Jq. All variables except Jdot are assumed positive.
-/

open Real

namespace MultiphotonResonanceAndChirpedLadderClimbing

/-- The Morse levels nq + 1 and nq are separated by the angular frequency wq − 2(nq + 1)·xx. -/
theorem morse_step_frequency (xx wq nq : ℝ) (hxx : 0 < xx) (hwq : 0 < wq) (hnq : 0 < nq) :
    wq * (nq + 3 / 2) - xx * (nq + 3 / 2) ^ 2 - (wq * (nq + 1 / 2) - xx * (nq + 1 / 2) ^ 2) = wq - 2 * (nq + 1) * xx := by
  ring

/-- The angular frequency gap from the ground level to level nq, shared among nq equal photons, is wq − (nq + 1)·xx per photon. -/
theorem multiphoton_resonance_frequency (xx wq nq : ℝ) (hxx : 0 < xx) (hwq : 0 < wq) (hnq : 0 < nq) :
    (wq * (nq + 1 / 2) - xx * (nq + 1 / 2) ^ 2 - (wq / 2 - xx / 4)) / nq = wq - (nq + 1) * xx := by
  field_simp
  ring

/-- With the laser at the nq-photon resonance wq − (nq + 1)·xx, the detuning of level kq is xx·kq·(nq − kq). -/
theorem detuning_at_multiphoton_resonance (xx wq nq kq : ℝ) (hxx : 0 < xx) (hwq : 0 < wq) (hnq : 0 < nq) (hkq : 0 < kq) :
    kq * (wq - (kq + 1) * xx - (wq - (nq + 1) * xx)) = xx * kq * (nq - kq) := by
  ring

/-- With the laser at the chirped frequency wq − 2·xx − aa·tt, the detuning of level nq is aa·tt·nq − xx·nq·(nq − 1). -/
theorem detuning_under_down_chirp (tt aa xx wq nq : ℝ) (htt : 0 < tt) (haa : 0 < aa) (hxx : 0 < xx) (hwq : 0 < wq)
    (hnq : 0 < nq) :
    nq * (wq - (nq + 1) * xx - (wq - 2 * xx - aa * tt)) = aa * tt * nq - xx * nq * (nq - 1) := by
  ring

/-- Under the down-chirp, levels nq and kq have equal detunings at the time (nq + kq − 1)·xx/aa. -/
theorem detunings_equal_at_crossing_time (aa xx nq kq : ℝ) (haa : 0 < aa) (hxx : 0 < xx) (hnq : 0 < nq) (hkq : 0 < kq) :
    aa * ((nq + kq - 1) * xx / aa) * nq - xx * nq * (nq - 1) = aa * ((nq + kq - 1) * xx / aa) * kq - xx * kq * (kq - 1) := by
  field_simp
  ring

/-- For the two-photon Rabi frequency R₂ = Wq²·√2/(2·xx), the Landau–Zener exponent πR₂²/(4·aa) of the passage 0 → 2 equals the first step's exponent π·Wq²/(2·aa) times (Wq/(2·xx))². -/
theorem two_photon_exponent_in_terms_of_first_step_exponent (aa xx Wq : ℝ) (haa : 0 < aa) (hxx : 0 < xx) (hWq : 0 < Wq) :
    π * (Wq ^ 2 * √2 / (2 * xx)) ^ 2 / (4 * aa) = π * Wq ^ 2 / (2 * aa) * (Wq / (2 * xx)) ^ 2 := by
  field_simp
  rw [Real.sq_sqrt (by positivity)]
  ring

/-- If Jdot = −Wq·√Jq·sin th, the time derivative of the phase velocity −aa·tt + 2·xx·Jq, written out by the chain rule, equals minus the derivative of the tilted potential aa·th − 2·xx·Wq·√Jq·cos th with respect to th at fixed Jq. -/
theorem phase_acceleration_eq_neg_slope_of_tilted_potential (tt aa xx Wq Jq th Jdot : ℝ) (htt : 0 < tt) (haa : 0 < aa) (hxx : 0 < xx) (hWq : 0 < Wq)
    (hJq : 0 < Jq) (hth : 0 < th) (eJdot : Jdot = (-Wq) * √Jq * sin th) :
    deriv (fun tt ↦ (-aa) * tt + 2 * xx * Jq) tt + deriv (fun Jq ↦ (-aa) * tt + 2 * xx * Jq) Jq * Jdot = -deriv (fun th ↦ aa * th - 2 * xx * Wq * √Jq * cos th) th := by
  subst eJdot
  have hder1 : HasDerivAt (fun tt ↦ (-aa) * tt + 2 * xx * Jq) _ tt :=
    ((hasDerivAt_id' _).const_mul (-aa)).add_const (2 * xx * Jq)
  have hder2 : HasDerivAt (fun Jq ↦ (-aa) * tt + 2 * xx * Jq) _ Jq :=
    ((hasDerivAt_id' _).const_mul (2 * xx)).const_add ((-aa) * tt)
  have hder3 : HasDerivAt (fun th ↦ aa * th - 2 * xx * Wq * √Jq * cos th) _ th :=
    ((hasDerivAt_id' _).const_mul aa).fun_sub ((hasDerivAt_id' _).cos.const_mul (2 * xx * Wq * √Jq))
  rw [hder1.deriv, hder2.deriv, hder3.deriv]
  ring

end MultiphotonResonanceAndChirpedLadderClimbing
